import Mathlib

/-!
# Electron current and hole injection in a transistor's access region

Holes injected by the gate of a gallium nitride transistor spread into the access region, and each brings one extra electron into the channel. Mobility and temperature are uniform.

For the current, x is the distance from the gate edge, and one subband is occupied. The example profiles pot = a·x and qf = b·x² are the electric potential and the electron quasi-Fermi potential, in units of the thermal voltage. ns is the electron sheet density in units of the subband's effective density of states. ns·(1 + exp(qf − pot)) is the diffusion coefficient in units of mobility times thermal voltage.

For the resistance, the electron current is constant along the strip. The hole density decays exponentially with decay length L, and r is its value at the gate edge divided by the electron density without injection. L·log(1 + r) is the long-strip limit of the removed length: the length of uninjected strip whose resistance equals the saving.
-/

open Real

namespace ElectronCurrentAndHoleInjectionIn

/-- For a linear electric potential and a quadratic quasi-Fermi potential, the drift and diffusion terms of the electron current add up to minus the electron density times the gradient of the quasi-Fermi potential. -/
theorem drift_add_diffusion_eq_quasi_fermi_gradient_current (x a b pot qf ns : ℝ) (hx : 0 < x) (ha : 0 < a) (hb : 0 < b) (epot : pot = a * x)
    (eqf : qf = b * x ^ 2) (ens : ns = log (1 + exp (pot - qf))) :
    (-ns) * deriv (fun x ↦ a * x) x + ns * (1 + exp (qf - pot)) * deriv (fun x ↦ log (1 + exp (a * x - b * x ^ 2))) x = (-ns) * deriv (fun x ↦ b * x ^ 2) x := by
  subst ens eqf epot
  have hder1 : HasDerivAt (fun x ↦ a * x) _ x :=
    (hasDerivAt_id' _).const_mul a
  have hder2 : HasDerivAt (fun x ↦ log (1 + exp (a * x - b * x ^ 2))) _ x :=
    ((((hasDerivAt_id' _).const_mul a).fun_sub (((hasDerivAt_id' _).fun_pow 2).const_mul b)).exp.const_add 1).log (by positivity)
  have hder3 : HasDerivAt (fun x ↦ b * x ^ 2) _ x :=
    ((hasDerivAt_id' _).fun_pow 2).const_mul b
  rw [hder1.deriv, hder2.deriv, hder3.deriv]
  simp only [Real.exp_add, Real.exp_sub, Real.exp_neg]
  field_simp
  ring

/-- At fixed decay length L, the derivative of the long-strip removed length with respect to the injection ratio r is L/(1 + r). -/
theorem deriv_long_strip_removed_length (L r : ℝ) (hL : 0 < L) (hr : 0 < r) :
    deriv (fun r ↦ L * log (1 + r)) r = L / (1 + r) := by
  have hder : HasDerivAt (fun r ↦ L * log (1 + r)) _ r :=
    (((hasDerivAt_id' _).const_add 1).log (by positivity)).const_mul L
  rw [hder.deriv]
  ring

end ElectronCurrentAndHoleInjectionIn
